import Mathlib

/-!
# Carbon vacancy front in silicon carbide

Carbon interstitials enter silicon carbide through its oxide interface, taken as fixed, and fill immobile carbon vacancies one for one. Recombination is taken as so fast that a sharp front separates a vacancy-free layer from material with the initial vacancy density Nv. The interstitial profile in the layer is taken as steady, and it falls to zero at the front.

D is the interstitial diffusivity and hx the exchange velocity at the interface. Csurf is the interstitial density at the interface, and Cs is the value of that density at which the entering flux would vanish. L is the thickness of the vacancy-free layer, and J is the interstitial flux reaching the front. Lt is the front depth, measured from the interface, at time t after injection starts.
-/

open Real

namespace CarbonVacancyFrontInSiliconCarbide

/-- With the surface density Csurf = Cs·L/(L + D/hx), the flux entering through the interface, hx·(Cs − Csurf), equals the flux J = Cs/(L/D + 1/hx) reaching the front. -/
theorem surface_flux_eq_front_flux (D hx Cs L Csurf J : ℝ) (hD : 0 < D) (hhx : 0 < hx) (hCs : 0 < Cs) (hL : 0 < L)
    (eCsurf : Csurf = Cs * L / (L + D / hx)) (eJ : J = Cs / (L / D + 1 / hx)) :
    hx * (Cs - Csurf) = J := by
  subst eJ eCsurf
  field_simp
  ring

/-- The front depth −D/hx + √((D/hx)² + 2·D·Cs·t/Nv) satisfies the growth equation: Nv times its time derivative equals the interstitial flux Cs/(Lt/D + 1/hx) at the depth Lt reached at time t. -/
theorem front_depth_satisfies_growth_equation (t D hx Cs Nv Lt : ℝ) (ht : 0 < t) (hD : 0 < D) (hhx : 0 < hx) (hCs : 0 < Cs)
    (hNv : 0 < Nv) (hne : Lt / D + 1 / hx ≠ 0)
    (eLt : Lt = (-D) / hx + √((D / hx) ^ 2 + 2 * D * Cs * t / Nv)) :
    Nv * deriv (fun t ↦ (-D) / hx + √((D / hx) ^ 2 + 2 * D * Cs * t / Nv)) t = Cs / (Lt / D + 1 / hx) := by
  subst eLt
  have hder : HasDerivAt (fun t ↦ (-D) / hx + √((D / hx) ^ 2 + 2 * D * Cs * t / Nv)) _ t :=
    (((((hasDerivAt_id' _).const_mul (2 * D * Cs)).div_const Nv).const_add ((D / hx) ^ 2)).sqrt (by positivity)).const_add ((-D) / hx)
  rw [hder.deriv]
  field_simp
  ring

end CarbonVacancyFrontInSiliconCarbide
